import Mathlib

/-!
# Current steps of a charged line discharging into a resistor

A uniform, lossless transmission line of length l is open at one end and charged to the voltage V. At time zero, with the line at rest, its other end is switched onto a resistor r. Z is the characteristic impedance of the line and v the wave speed on it. With Î the Laplace transform of the current into the resistor and s the transform variable, the line equations give s·Î = V(1 − q) / (r(1 − q) + Z(1 + q)). Here q = exp(−2sl/v) is the factor that represents a delay by one round trip of a wave on the line. In an expansion of s·Î in powers of q, the constant term is the height of the initial current step, and the coefficient of q is the current change after one round trip.
-/

open Real

namespace CurrentStepsOfAChargedLine

/-- At q = 0, the expression for s·Î equals V/(r + Z). This is the height of the initial current step. -/
theorem initial_current_step (V r Z : ℝ) (hV : 0 < V) (hr : 0 < r) (hZ : 0 < Z) (hne : r * (1 - 0) + Z * (1 + 0) ≠ 0) :
    V * (1 - 0) / (r * (1 - 0) + Z * (1 + 0)) = V / (r + Z) := by
  ring

/-- The derivative of s·Î with respect to q at q = 0 is −2ZV/(r + Z)². This is the coefficient of q, the current change after one round trip. -/
theorem current_change_after_one_round_trip (V r Z : ℝ) (hV : 0 < V) (hr : 0 < r) (hZ : 0 < Z) (hne : r * (1 - 0) + Z * (1 + 0) ≠ 0) :
    deriv (fun q ↦ V * (1 - q) / (r * (1 - q) + Z * (1 + q))) 0 = (-2) * Z * V / (r + Z) ^ 2 := by
  have hder : HasDerivAt (fun q ↦ V * (1 - q) / (r * (1 - q) + Z * (1 + q))) _ 0 :=
    (((hasDerivAt_id' _).const_sub 1).const_mul V).fun_div ((((hasDerivAt_id' _).const_sub 1).const_mul r).fun_add (((hasDerivAt_id' _).const_add 1).const_mul Z)) (by positivity)
  rw [hder.deriv]
  ring

end CurrentStepsOfAChargedLine
